import Mathlib

/-!
# Elastic field of a dissolved hydrogen atom in an isotropic metal

A hydrogen atom dissolved in a metal is modelled as a dilation centre in an isotropic, linearly elastic medium. B is the bulk modulus, G the shear modulus and nu Poisson's ratio, taken as positive. In terms of B and nu, the shear modulus is 3B(1 − 2nu)/(2(1 + nu)). In a free sphere with the atom at its centre, the surface contributes the fraction 4G/(3B + 4G) of the total volume change caused by the atom. In an infinite medium, the displacement outside the core is radial and equals A/r², where r is the distance from the centre and A is a positive constant, equal to the volume change at the core divided by 4π. Tensile stress is positive.
-/

open Real

namespace ElasticFieldOfADissolvedHydrogen

/-- With the shear modulus expressed through B and nu, the surface fraction 4G/(3B + 4G) of the volume change equals 2(1 − 2nu)/(3(1 − nu)). -/
theorem surface_fraction_eq_in_terms_of_poisson_ratio (B nu : ℝ) (hB : 0 < B) (hnu : 0 < nu)
    (hne : 3 * B + 4 * (3 * B * (1 - 2 * nu) / (2 * (1 + nu))) ≠ 0) (hne1 : 3 * (1 - nu) ≠ 0) :
    4 * (3 * B * (1 - 2 * nu) / (2 * (1 + nu))) / (3 * B + 4 * (3 * B * (1 - 2 * nu) / (2 * (1 + nu)))) = 2 * (1 - 2 * nu) / (3 * (1 - nu)) := by
  grind

/-- For the radial displacement A/r² in an isotropic elastic medium, the radial stress at distance r is −4GA/r³. -/
theorem radial_stress_of_inverse_square_displacement (B G A r : ℝ) (hB : 0 < B) (hG : 0 < G) (hA : 0 < A) (hr : 0 < r) :
    2 * G * deriv (fun r ↦ A / r ^ 2) r + (B - 2 * G / 3) * (deriv (fun r ↦ A / r ^ 2) r + 2 * A / r ^ 3) = (-4) * G * A / r ^ 3 := by
  have hder : HasDerivAt (fun r ↦ A / r ^ 2) _ r :=
    (hasDerivAt_const _ A).fun_div ((hasDerivAt_id' _).fun_pow 2) (by positivity)
  rw [hder.deriv]
  field_simp
  ring

end ElasticFieldOfADissolvedHydrogen
